import Mathlib

/-!
# Marcus electron transfer: energy gap, crossing point and activation energies

An electron moves from a donor to an acceptor. The reactant and product states have harmonic energy surfaces with equal force constants, and the nuclei are classical.

For two nuclear coordinates q1 and q2, measured from the reactant equilibrium, k1 and k2 are the force constants, d1 and d2 the coordinates of the product equilibrium, lam2 the reorganization energy and X2 the reaction coordinate (0 at the reactant and 1 at the product equilibrium).

In the free energies L·x² (reactant) and L·(1 − x)² + D (product), x is the reaction coordinate and L the reorganization energy. D is the product minus the reactant energy at the minima, which equals the free energy difference of the states.

With constant electronic coupling, the golden-rule forward rate constant is proportional to √b·exp(−b·A), where b = 1/(k_B·T) and A is the forward activation free energy, independent of temperature.
-/

open Real

namespace MarcusElectronTransferEnergyGapCrossing

/-- For two nuclear coordinates, the product energy minus the reactant energy at the same nuclear positions is lam2 + D − 2·lam2·X2. It depends on the positions only through the reaction coordinate X2. -/
theorem energy_gap_linear_in_reaction_coordinate (k1 k2 d1 d2 D q1 q2 lam2 X2 : ℝ) (hk1 : 0 < k1) (hk2 : 0 < k2) (hd1 : 0 < d1)
    (hd2 : 0 < d2) (elam2 : lam2 = (k1 * d1 ^ 2 + k2 * d2 ^ 2) / 2)
    (eX2 : X2 = (k1 * d1 * q1 + k2 * d2 * q2) / (2 * lam2)) :
    (k1 * (q1 - d1) ^ 2 + k2 * (q2 - d2) ^ 2) / 2 + D - (k1 * q1 ^ 2 + k2 * q2 ^ 2) / 2 = lam2 + D - 2 * lam2 * X2 := by
  subst eX2 elam2
  field_simp
  ring

/-- The reactant and product free energies are equal at x = (L + D)/(2L). -/
theorem free_energies_equal_at_crossing_point (L D : ℝ) (hL : 0 < L) :
    L * ((L + D) / (2 * L)) ^ 2 - L * (1 - (L + D) / (2 * L)) ^ 2 - D = 0 := by
  field_simp
  ring

/-- The forward activation free energy (L + D)²/(4L) minus the reverse one, (L − D)²/(4L), equals the free energy difference D. -/
theorem forward_minus_reverse_barrier (L D : ℝ) (hL : 0 < L) :
    (L + D) ^ 2 / (4 * L) - (L - D) ^ 2 / (4 * L) = D := by
  field_simp
  ring

/-- At fixed L, the derivative of the forward activation free energy with respect to D is (L + D)/(2L), the position of the crossing point. -/
theorem deriv_forward_barrier_eq_crossing_point (L D : ℝ) (hL : 0 < L) :
    deriv (fun D ↦ (L + D) ^ 2 / (4 * L)) D = (L + D) / (2 * L) := by
  have hder : HasDerivAt (fun D ↦ (L + D) ^ 2 / (4 * L)) _ D :=
    (((hasDerivAt_id' _).const_add L).fun_pow 2).div_const (4 * L)
  rw [hder.deriv]
  ring

/-- The apparent activation energy, which is minus the derivative of the logarithm of the forward rate constant with respect to b, is A − 1/(2b). It lies below the activation free energy A by k_B·T/2. -/
theorem apparent_activation_energy (b A : ℝ) (hb : 0 < b) (hA : 0 < A) :
    -deriv (fun b ↦ log (√b * exp ((-b) * A))) b = A - 1 / (2 * b) := by
  have hder : HasDerivAt (fun b ↦ log (√b * exp ((-b) * A))) _ b :=
    (((hasDerivAt_id' _).sqrt (by positivity)).fun_mul ((hasDerivAt_id' _).fun_neg.mul_const A).exp).log (by positivity)
  rw [hder.deriv]
  field_simp
  rw [Real.sq_sqrt (by positivity)]
  ring

end MarcusElectronTransferEnergyGapCrossing
